import Mathlib

/-!
# Loss of a dioxide as gaseous suboxide in hydrogen: mass balance and saturation along a tube

A pure solid dioxide reacts by MO₂(s) + H₂(g) = MO(g) + H₂O(g), with equilibrium constant Kq. The gas is ideal, at constant temperature and total pressure Pq. Pressures are divided by the standard pressure. The feed has hydrogen pressure hq, water pressure w and no MO. With uq equal to Pq times the moles of oxide reacted per mole of feed, equilibrium requires uq(w + uq) = Kq(hq − uq)(1 + uq/Pq). In excess hydrogen the right side is replaced by Kq·hq.

For steady plug flow of excess hydrogen through a tube of the oxide, aq is the equilibrium MO pressure at the wall and zq the distance from the hot zone's inlet. The flux from the wall is proportional to the wall-to-stream concentration difference. The saturation length lq is the volumetric gas flow divided by the product of inner circumference and mass transfer coefficient.
-/

open Real

namespace LossOfADioxideAsGaseous

/-- For positive Kq, hq, Pq and uq, the right side of the equilibrium condition, Kq(hq − uq)(1 + uq/Pq), equals its excess-hydrogen form Kq·hq minus the term Kq·uq·(Pq − hq + uq)/Pq. -/
theorem equilibrium_balance_right_side_expansion (Kq hq Pq uq : ℝ) (hKq : 0 < Kq) (hhq : 0 < hq) (hPq : 0 < Pq) (huq : 0 < uq) :
    Kq * (hq - uq) * (1 + uq / Pq) = Kq * hq - Kq * uq * (Pq - hq + uq) / Pq := by
  field_simp
  ring

/-- For positive aq, zq and lq, the profile aq(1 − exp(−zq/lq)) of the MO pressure in the stream has a derivative with respect to zq equal to the wall pressure aq minus the stream pressure, divided by the saturation length lq. -/
theorem suboxide_profile_satisfies_saturation_equation (aq zq lq : ℝ) (haq : 0 < aq) (hzq : 0 < zq) (hlq : 0 < lq) :
    deriv (fun zq ↦ aq * (1 - exp ((-zq) / lq))) zq = (aq - aq * (1 - exp ((-zq) / lq))) / lq := by
  have hder : HasDerivAt (fun zq ↦ aq * (1 - exp ((-zq) / lq))) _ zq :=
    (((hasDerivAt_id' _).fun_neg.div_const lq).exp.const_sub 1).const_mul aq
  rw [hder.deriv]
  ring

end LossOfADioxideAsGaseous
